import Mathlib

/-!
# Anderson mixing: residual identities, two-mode moments and error propagation

Anderson mixing seeks a fixed point of a map g, with residual F(x) = g(x)−x. The first two theorems use the scalar example g(x) = x²/2. Iterates z1, z2, z3 have coefficients p0, p1, 1−p0−p1; zb and fb are the correspondingly mixed iterate and residual, Ek = F(zb)−fb is the remainder, and zn = zb+bs·fb is the next iterate, with damping bs.

For affine g(x) = Ax+b with symmetric A and two modes, y1, y2 are the eigenvalues of D = bs·(I−A), yw is mode 1's fraction of the initial squared residual norm, and m1, m2 are the eigenvalues' first and second moments with weights yw, 1−yw. Here z1, z2, z3, Vm1 are first-order errors of y1, y2, yw, m1.

In the ratio theorem, y1 is the residual norm after an Anderson step, y2 the norm of that step's mixed residual, and z1, z2 their errors.
-/

open Real

namespace AndersonMixingResidualIdentitiesTwoMode

/-- For g(x) = x²/2 and three mixed iterates, the residual at the next iterate is the sum of g(zn) − g(zb), the mixed residual multiplied by 1 − bs, and the remainder Ek. -/
theorem next_residual_decomposition_for_quadratic_map (p0 p1 bs z1 z2 z3 fb zb Ek zn : ℝ)
    (efb : fb = p0 * (z1 ^ 2 / 2 - z1) + p1 * (z2 ^ 2 / 2 - z2) + (1 - p0 - p1) * (z3 ^ 2 / 2 - z3))
    (ezb : zb = p0 * z1 + p1 * z2 + (1 - p0 - p1) * z3) (eEk : Ek = zb ^ 2 / 2 - zb - fb)
    (ezn : zn = zb + bs * fb) :
    zn ^ 2 / 2 - zn = zn ^ 2 / 2 - zb ^ 2 / 2 + (1 - bs) * fb + Ek := by
  subst ezn eEk ezb efb
  ring

/-- For g(x) = x²/2, the remainder Ek equals −1/2 times the sum of the squared deviations of the three iterates from the mixed iterate, each weighted by its mixing coefficient. -/
theorem remainder_eq_neg_half_weighted_squared_deviations (p0 p1 z1 z2 z3 fb zb Ek : ℝ)
    (efb : fb = p0 * (z1 ^ 2 / 2 - z1) + p1 * (z2 ^ 2 / 2 - z2) + (1 - p0 - p1) * (z3 ^ 2 / 2 - z3))
    (ezb : zb = p0 * z1 + p1 * z2 + (1 - p0 - p1) * z3) (eEk : Ek = zb ^ 2 / 2 - zb - fb) :
    Ek = (-(p0 * (z1 - zb) ^ 2 + p1 * (z2 - zb) ^ 2 + (1 - p0 - p1) * (z3 - zb) ^ 2)) / 2 := by
  subst eEk ezb efb
  ring

/-- For two modes, the second moment of the eigenvalues of D equals their sum times the first moment, minus their product. -/
theorem two_mode_second_moment_from_first_moment (y1 y2 yw m1 m2 : ℝ) (hy1 : 0 < y1) (hy2 : 0 < y2) (hyw : 0 < yw)
    (em1 : m1 = yw * y1 + (1 - yw) * y2) (em2 : m2 = yw * y1 ^ 2 + (1 - yw) * y2 ^ 2) :
    m2 = (y1 + y2) * m1 - y1 * y2 := by
  subst em2 em1
  ring

/-- The ratio s = y1/y2 of the new residual norm to the mixed residual norm has the first-order error (z1 − s·z2)/y2. -/
theorem first_order_error_of_residual_norm_ratio (z1 z2 y1 y2 : ℝ) (hy1 : 0 < y1) (hy2 : 0 < y2) :
    deriv (fun y1 ↦ y1 / y2) y1 * z1 + deriv (fun y2 ↦ y1 / y2) y2 * z2 = (z1 - y1 / y2 * z2) / y2 := by
  have hder1 : HasDerivAt (fun y1 ↦ y1 / y2) _ y1 :=
    (hasDerivAt_id' _).div_const y2
  have hder2 : HasDerivAt (fun y2 ↦ y1 / y2) _ y2 :=
    (hasDerivAt_const _ y1).fun_div (hasDerivAt_id' _) (by positivity)
  rw [hder1.deriv, hder2.deriv]
  ring

/-- The eigenvalue difference y2 − y1 times the first-order error of the mode fraction yw equals the weighted mean of the two eigenvalue errors minus the first-order error of the first moment. -/
theorem first_order_error_of_mode_fraction (z1 z2 z3 y1 y2 yw Vm1 : ℝ) (hy1 : 0 < y1) (hy2 : 0 < y2) (hyw : 0 < yw)
    (eVm1 : Vm1 = deriv (fun y1 ↦ yw * y1 + (1 - yw) * y2) y1 * z1 + deriv (fun y2 ↦ yw * y1 + (1 - yw) * y2) y2 * z2 + deriv (fun yw ↦ yw * y1 + (1 - yw) * y2) yw * z3) :
    (y2 - y1) * z3 = yw * z1 + (1 - yw) * z2 - Vm1 := by
  subst eVm1
  have hder1 : HasDerivAt (fun y1 ↦ yw * y1 + (1 - yw) * y2) _ y1 :=
    ((hasDerivAt_id' _).const_mul yw).add_const ((1 - yw) * y2)
  have hder2 : HasDerivAt (fun y2 ↦ yw * y1 + (1 - yw) * y2) _ y2 :=
    ((hasDerivAt_id' _).const_mul (1 - yw)).const_add (yw * y1)
  have hder3 : HasDerivAt (fun yw ↦ yw * y1 + (1 - yw) * y2) _ yw :=
    ((hasDerivAt_id' _).mul_const y1).fun_add (((hasDerivAt_id' _).const_sub 1).mul_const y2)
  rw [hder1.deriv, hder2.deriv, hder3.deriv]
  ring

end AndersonMixingResidualIdentitiesTwoMode
